# The Thomas–Fermi radius with k electrons outside has a finite limit at large Z

A neutral Thomas–Fermi atom has no edge, so its radius needs a definition. Here it is the radius of the sphere with a fixed number $k>0$ of electrons outside. The screening function $\chi$ is any positive solution of
$$\chi''=\chi^{3/2}/\sqrt{x},\qquad x>0,$$
for which $g=\chi-x\chi'$ satisfies $x^3g\to576$. This tail condition is assumed. It stands for the slow decay of the neutral atom, $\chi\approx144/x^3$ and $\chi'\approx-432/x^4$.

## From the tail of the screening function to the radius

Differentiating $g$ and using the equation gives
$$g'=\chi'-\chi'-x\chi''=-\sqrt{x}\,\chi^{3/2}<0.$$
So $g$ is strictly decreasing. Also $g=(x^3g)/x^3\to0$, and a strictly decreasing function lies above its limit, hence $g>0$.

In atomic units, let $a=bZ^{-1/3}$ with $b^3=9\pi^2/128$, where $Z$ is the nuclear charge. The potential is $\Phi=Z\chi(r/a)/r$ and the density is $n=(2\Phi)^{3/2}/(3\pi^2)$. Then
$$4\pi r^2n=\frac{8\sqrt2}{3\pi}Z^{3/2}\sqrt r\,\chi^{3/2}=\frac Za\sqrt{\frac ra}\,\chi^{3/2}=-\frac{d}{dr}\,Zg(r/a).$$
The middle equality holds because $128Za^3=9\pi^2$. Integrating from $R$ to infinity gives $Zg(R/a)$ electrons outside $R$.

Now let $Zg(x_Z)=k$ for all large $Z$. For fixed $M>0$, $x_Z\le M$ would give $k\ge Zg(M)$, which fails once $Z>k/g(M)$. So $x_Z\to\infty$, and
$$(ax_Z)^3=\frac{b^3}{Z}x_Z^3=\frac{b^3}{k}\,x_Z^3g(x_Z)\to\frac{9\pi^2}{128k}\cdot576=\frac{81\pi^2}{2k}.$$
A cube root gives the limiting radius $(81\pi^2/(2k))^{1/3}$ bohr.

For $k=1$ the cube is $40.5\times9.8696\approx399.7$, so the limiting radius is about $7.37$ bohr. For $k=8$ it is half that, about $3.68$ bohr.

Once $\chi$ and $\chi'$ have been computed for the neutral atom, with $\chi(0)=1$ and decay at infinity, bisection on $Zg(x)=k$ with $k<Z$ yields $x_Z$. The radius is then $ax_Z$, without any quadrature of the density.

In this statistical model, without shells, exchange or gradient corrections, the radius with $k$ electrons outside tends to a constant as $Z\to\infty$, while the length $a$ shrinks as $Z^{-1/3}$. The approach is slow: for the neutral atom with $Z=100$ and $k=1$ the radius is still well below the limit, so the limit should not be taken as the radius at such $Z$.

## The equation and the electron count in Lean

```lean
import Mathlib

open Real Filter Topology MeasureTheory Set

namespace ThomasFermiRadius

noncomputable section
```

The functions `χ` and `χ'` are separate real functions, linked by `slope`. Conditions are imposed only for $x>0$. In particular, $\chi(0)=1$, which makes the potential approach $Z/r$ at the nucleus and so makes $Z$ the nuclear charge, is not required.

```lean
/-- `χ` is a positive solution, with slope `χ'`, of the Thomas-Fermi equation
`χ'' = χ^(3/2) / √x` on `x > 0`. -/
structure IsThomasFermi (χ χ' : ℝ → ℝ) : Prop where
  pos : ∀ x, 0 < x → 0 < χ x
  slope : ∀ x, 0 < x → HasDerivAt χ (χ' x) x
  eqn : ∀ x, 0 < x → HasDerivAt χ' (χ x ^ (3 / 2 : ℝ) / √x) x
```

The function $g$ is called `outer`.

```lean
/-- The combination `g = χ - x χ'`. -/
def outer (χ χ' : ℝ → ℝ) (x : ℝ) : ℝ := χ x - x * χ' x
```

Lengths are in bohr, and $Z$ is a real variable.

```lean
/-- The Thomas-Fermi length `b Z^(-1/3)` in bohr, with `b³ = 9π²/128`, for `Z > 0`. -/
def tfLength (Z : ℝ) : ℝ := (9 * π ^ 2 / 128) ^ (1 / 3 : ℝ) * Z ^ (-(1 / 3) : ℝ)

/-- The electron density `(2Φ)^(3/2) / (3π²)` in the potential `Φ = Z χ(r/a) / r`, where `a` is
the Thomas-Fermi length, for `Z > 0` and `r > 0`. -/
def density (χ : ℝ → ℝ) (Z r : ℝ) : ℝ :=
  (2 * (Z * χ (r / tfLength Z) / r)) ^ (3 / 2 : ℝ) / (3 * π ^ 2)
```

The electron count is defined as an integral of the density; its relation to $g$ is proved below.

```lean
/-- The number of electrons outside the sphere of radius `R > 0`, for `Z > 0`. -/
def electronsOutside (χ : ℝ → ℝ) (Z R : ℝ) : ℝ :=
  ∫ r in Ioi R, 4 * π * r ^ 2 * density χ Z r
```

## Monotonicity and positivity of g

The product rule and $x/\sqrt x=\sqrt x$ give the derivative.

```lean
variable {χ χ' : ℝ → ℝ}

/-- For a Thomas-Fermi solution, `g' = -√x χ^(3/2)` at every `x > 0`. -/
theorem outer_hasDerivAt (h : IsThomasFermi χ χ') {x : ℝ} (hx : 0 < x) :
    HasDerivAt (outer χ χ') (-(√x * χ x ^ (3 / 2 : ℝ))) x := by
  have h1 := (h.slope x hx).fun_sub ((hasDerivAt_id' x).fun_mul (h.eqn x hx))
  refine h1.congr_deriv ?_
  have h2 : x / √x = √x := Real.div_sqrt
  linear_combination (-(χ x ^ (3 / 2 : ℝ))) * h2
```

Its negative sign gives `anti`, and multiplying $x^3g$ by $x^{-3}$ gives `lim`. Positivity follows by comparing $g(x)$ with $g(x+1)\ge0$.

```lean
/-- For a Thomas-Fermi solution with `x³ g → 576`, the function `g` is strictly decreasing and
positive on `x > 0`, and it tends to zero at infinity. -/
theorem outer_strictAnti_pos (h : IsThomasFermi χ χ')
    (ht : Tendsto (fun x => x ^ 3 * outer χ χ' x) atTop (𝓝 576)) :
    StrictAntiOn (outer χ χ') (Ioi 0) ∧ (∀ x, 0 < x → 0 < outer χ χ' x) ∧
      Tendsto (outer χ χ') atTop (𝓝 0) := by
  have anti : StrictAntiOn (outer χ χ') (Ioi 0) := by
    refine strictAntiOn_of_deriv_neg (convex_Ioi 0)
      (fun x hx => (outer_hasDerivAt h hx).continuousAt.continuousWithinAt) ?_
    intro x hx
    rw [interior_Ioi] at hx
    have hx0 : 0 < x := hx
    have hc := h.pos x hx0
    rw [(outer_hasDerivAt h hx0).deriv]
    exact neg_neg_of_pos (mul_pos (Real.sqrt_pos.2 hx0) (Real.rpow_pos_of_pos hc _))
  have lim : Tendsto (outer χ χ') atTop (𝓝 0) := by
    have h1 := ht.mul (tendsto_inv_atTop_zero.comp
      (tendsto_pow_atTop (α := ℝ) (three_ne_zero : (3 : ℕ) ≠ 0)))
    rw [mul_zero] at h1
    refine h1.congr' ?_
    filter_upwards [eventually_gt_atTop 0] with x hx
    change x ^ 3 * outer χ χ' x * (x ^ 3)⁻¹ = outer χ χ' x
    field_simp
  refine ⟨anti, fun x hx => ?_, lim⟩
  -- a strictly decreasing function lies above its limit
  have hx1 : 0 < x + 1 := by linarith
  have h1 : 0 ≤ outer χ χ' (x + 1) := by
    refine le_of_tendsto lim ?_
    filter_upwards [eventually_gt_atTop (x + 1)] with y hy
    exact (anti hx1 (hx1.trans hy) hy).le
  exact h1.trans_lt (anti hx hx1 (by linarith))
```

## Counting the outer electrons

Two lemmas handle the fractional powers.

```lean
/-- The Thomas-Fermi length `a` satisfies `a³ = (9π²/128) / Z` for `Z > 0`. -/
theorem tfLength_cube {Z : ℝ} (hZ : 0 < Z) : tfLength Z ^ 3 = 9 * π ^ 2 / 128 / Z := by
  have root : ∀ u : ℝ, 0 ≤ u → (u ^ (1 / 3 : ℝ)) ^ 3 = u := by
    intro u hu
    rw [← Real.rpow_natCast, ← Real.rpow_mul hu]
    norm_num
  rw [tfLength, Real.rpow_neg hZ.le, mul_pow, inv_pow, root _ (by positivity), root Z hZ.le,
    ← div_eq_mul_inv]

/-- The square of `u^(3/2)` is `u³` for `u ≥ 0`. -/
theorem rpow_three_halves_sq {u : ℝ} (hu : 0 ≤ u) : (u ^ (3 / 2 : ℝ)) ^ 2 = u ^ 3 := by
  have h1 : (u ^ (3 / 2 : ℝ)) ^ 2 = u ^ ((3 : ℕ) : ℝ) := by
    rw [← Real.rpow_natCast, ← Real.rpow_mul hu]
    norm_num
  rw [h1, Real.rpow_natCast]
```

The radial density is then identified by comparing squares of nonnegative quantities, which removes the exponents $3/2$.

```lean
/-- In scaled variables the radial density is `(Z/a) √(r/a) c^(3/2)`, where `c > 0` is the value
of the screening function, `r > 0`, `Z > 0`, and `a > 0` obeys `a³ = (9π²/128) / Z`. -/
theorem radial_density {a r Z c : ℝ} (ha : 0 < a) (hr : 0 < r) (hZ : 0 < Z) (hc : 0 < c)
    (h : a ^ 3 = 9 * π ^ 2 / 128 / Z) :
    4 * π * r ^ 2 * ((2 * (Z * c / r)) ^ (3 / 2 : ℝ) / (3 * π ^ 2)) =
      Z / a * (√(r / a) * c ^ (3 / 2 : ℝ)) := by
  have hp := Real.pi_pos
  -- both sides are nonnegative, so it is enough to compare squares
  refine (sq_eq_sq₀ (by positivity) (by positivity)).1 ?_
  rw [mul_pow, div_pow, rpow_three_halves_sq (by positivity), mul_pow (Z / a),
    mul_pow (√(r / a)), Real.sq_sqrt (by positivity), rpow_three_halves_sq hc.le]
  have e1 : (4 * π * r ^ 2) ^ 2 * ((2 * (Z * c / r)) ^ 3 / (3 * π ^ 2) ^ 2) =
      128 * r * Z ^ 3 * c ^ 3 / (9 * π ^ 2) := by
    field_simp
    ring
  have e2 : 9 * π ^ 2 = 128 * a ^ 3 * Z := by
    rw [h]
    field_simp
  rw [e1, e2]
  field_simp
```

The chain rule makes the radial density the derivative of $-Zg(r/a)$. Since it is nonnegative and this antiderivative tends to zero, the fundamental theorem of calculus on a half-line gives the count.

```lean
/-- For a Thomas-Fermi solution with `x³ g → 576`, the number of electrons outside `R > 0` is
`Z g(R/a)`, where `a` is the Thomas-Fermi length and `Z > 0`. -/
theorem electronsOutside_eq (h : IsThomasFermi χ χ')
    (ht : Tendsto (fun x => x ^ 3 * outer χ χ' x) atTop (𝓝 576))
    {Z R : ℝ} (hZ : 0 < Z) (hR : 0 < R) :
    electronsOutside χ Z R = Z * outer χ χ' (R / tfLength Z) := by
  have ha : 0 < tfLength Z := by
    unfold tfLength
    positivity
  have hd : ∀ r ∈ Ici R, HasDerivAt (fun r => -Z * outer χ χ' (r / tfLength Z))
      (4 * π * r ^ 2 * density χ Z r) r := by
    intro r hr
    have hr0 : 0 < r := hR.trans_le hr
    have hx : 0 < r / tfLength Z := div_pos hr0 ha
    have h1 := ((outer_hasDerivAt h hx).comp r
      ((hasDerivAt_id' r).div_const (tfLength Z))).const_mul (-Z)
    refine h1.congr_deriv ?_
    rw [density, radial_density ha hr0 hZ (h.pos _ hx) (tfLength_cube hZ)]
    ring
  have hn : ∀ r ∈ Ioi R, 0 ≤ 4 * π * r ^ 2 * density χ Z r := by
    intro r hr
    have hr0 : 0 < r := hR.trans hr
    have hc := h.pos _ (div_pos hr0 ha)
    unfold density
    positivity
  have hl : Tendsto (fun r => -Z * outer χ χ' (r / tfLength Z)) atTop (𝓝 0) := by
    have h1 := ((outer_strictAnti_pos h ht).2.2.comp
      (tendsto_id.atTop_div_const ha)).const_mul (-Z)
    rw [mul_zero] at h1
    exact h1
  rw [electronsOutside, integral_Ioi_of_hasDerivAt_of_nonneg' hd hn hl]
  ring
```

## The large-Z limit

The function `x` takes $Z$ to $x_Z$, and `hx` requires $x_Z>0$ and $Zg(x_Z)=k$ for all sufficiently large $Z$. The existence of such radii is thus a hypothesis, though continuity of $g$ and its limit zero supply them by the intermediate value theorem. By the preceding theorem, `tfLength Z * x Z` is the radius with $k$ electrons outside.

In the proof, `hinf` is the argument for $x_Z\to\infty$, with `max M 1` keeping the comparison point positive. Then `hcube` finds the limit of the cube, and continuity of the power $1/3$ finishes the proof.

```lean
/-- Let `χ` be a Thomas-Fermi solution with `x³ g → 576`. If `Z g(x_Z) = k` with `x_Z > 0` for all
large `Z` and a fixed `k > 0`, then `b Z^(-1/3) x_Z` tends to `(81π²/(2k))^(1/3)`. -/
theorem scaled_radius_tendsto (h : IsThomasFermi χ χ')
    (ht : Tendsto (fun x => x ^ 3 * outer χ χ' x) atTop (𝓝 576)) {k : ℝ} (hk : 0 < k)
    {x : ℝ → ℝ} (hx : ∀ᶠ Z in atTop, 0 < x Z ∧ Z * outer χ χ' (x Z) = k) :
    Tendsto (fun Z => tfLength Z * x Z) atTop (𝓝 ((81 * π ^ 2 / (2 * k)) ^ (1 / 3 : ℝ))) := by
  obtain ⟨anti, pos, -⟩ := outer_strictAnti_pos h ht
  -- the scaled radius grows without bound
  have hinf : Tendsto x atTop atTop := by
    refine tendsto_atTop.2 fun M => ?_
    have hM : 0 < max M 1 := lt_max_of_lt_right one_pos
    have gM := pos _ hM
    filter_upwards [hx, eventually_gt_atTop 0,
      eventually_gt_atTop (k / outer χ χ' (max M 1))] with Z hZx hZ hZk
    by_contra hlt
    have h1 := anti hZx.1 hM ((not_le.1 hlt).trans_le (le_max_left M 1))
    have h2 := mul_lt_mul_of_pos_left h1 hZ
    rw [div_lt_iff₀ gM] at hZk
    linarith [hZx.2]
  -- the cube of the radius is governed by the tail of `g`
  have hcube : Tendsto (fun Z => (tfLength Z * x Z) ^ 3) atTop (𝓝 (81 * π ^ 2 / (2 * k))) := by
    have h1 := (ht.comp hinf).const_mul (9 * π ^ 2 / 128 / k)
    have h2 : 9 * π ^ 2 / 128 / k * 576 = 81 * π ^ 2 / (2 * k) := by
      field_simp
      ring
    rw [h2] at h1
    refine h1.congr' ?_
    filter_upwards [hx, eventually_gt_atTop 0] with Z hZx hZ
    have hg : outer χ χ' (x Z) = k / Z := by
      rw [eq_div_iff hZ.ne', mul_comm]
      exact hZx.2
    change 9 * π ^ 2 / 128 / k * (x Z ^ 3 * outer χ χ' (x Z)) = (tfLength Z * x Z) ^ 3
    rw [mul_pow, tfLength_cube hZ, hg]
    field_simp
  refine (hcube.rpow_const (p := 1 / 3) (Or.inr (by norm_num))).congr' ?_
  filter_upwards [hx, eventually_gt_atTop 0] with Z hZx hZ
  have hx0 := hZx.1
  have hu : 0 ≤ tfLength Z * x Z := by
    unfold tfLength
    positivity
  rw [← Real.rpow_natCast, ← Real.rpow_mul hu]
  norm_num
```

## Sommerfeld's explicit solution

The function $144/x^3$ satisfies every condition on $\chi$, with $x^3g=576$ exactly. It is singular at the nucleus, so it shows that the assumptions are consistent but does not describe a whole neutral atom.

```lean
/-- The function `144/x³`, with slope `-432/x⁴`, is a Thomas-Fermi solution with `x³ g → 576`. -/
theorem sommerfeld_witness :
    IsThomasFermi (fun x => 144 / x ^ 3) (fun x => -432 / x ^ 4) ∧
      Tendsto (fun x => x ^ 3 * outer (fun x => 144 / x ^ 3) (fun x => -432 / x ^ 4) x)
        atTop (𝓝 576) := by
  refine ⟨⟨fun x hx => by positivity, fun x hx => ?_, fun x hx => ?_⟩, ?_⟩
  · have h3 : HasDerivAt (fun y : ℝ => y ^ 3) (3 * x ^ 2) x := by
      simpa using hasDerivAt_pow 3 x
    refine ((hasDerivAt_const x (144 : ℝ)).fun_div h3 (by positivity)).congr_deriv ?_
    field_simp
    ring
  · have h4 : HasDerivAt (fun y : ℝ => y ^ 4) (4 * x ^ 3) x := by
      simpa using hasDerivAt_pow 4 x
    have hs : (144 / x ^ 3) ^ (3 / 2 : ℝ) = 1728 / x ^ 5 * √x := by
      refine (sq_eq_sq₀ (by positivity) (by positivity)).1 ?_
      rw [rpow_three_halves_sq (by positivity), mul_pow, Real.sq_sqrt hx.le]
      field_simp
      ring
    refine ((hasDerivAt_const x (-432 : ℝ)).fun_div h4 (by positivity)).congr_deriv ?_
    rw [hs, mul_div_cancel_right₀ _ (Real.sqrt_pos.2 hx).ne']
    field_simp
    ring
  · refine tendsto_const_nhds.congr' ?_
    filter_upwards [eventually_gt_atTop 0] with x hx
    unfold outer
    field_simp
    ring

end

end ThomasFermiRadius
```

```lean
#print axioms ThomasFermiRadius.electronsOutside_eq
#print axioms ThomasFermiRadius.scaled_radius_tendsto
```

```
'ThomasFermiRadius.electronsOutside_eq' depends on axioms: [propext, Classical.choice, Quot.sound]
'ThomasFermiRadius.scaled_radius_tendsto' depends on axioms: [propext, Classical.choice, Quot.sound]
```
